import Mathlib

/-!
# Slave-boson energy of the half-filled Hubbard model: amplitude versus double occupancy

The half-filled Hubbard model at zero temperature is treated in the paramagnetic Kotliar–Ruckenstein slave-boson saddle point. Energies are per site. Ks > 0 is the magnitude of the non-interacting kinetic energy, and u = U/(8·Ks) > 0 is the on-site repulsion U in reduced form. d is the boson amplitude for doubly occupied sites, and x = d² is the double occupancy. The hopping factor qd = 8d²(1−2d²), which is also the quasiparticle weight, is taken as given. The correct energy is Eright = −Ks·qd + U·d², called Ex when expressed in x. The deliberately faulty energy Ewrong = −Ks·qd + U·d mistakes the amplitude d for the double occupancy. For u < 1, the minimum of Ex describes a metal.
-/

open Real

namespace SlaveBosonEnergyOfTheHalf

/-- The faulty energy, with interaction term U·d, factors as 8·Ks·d·[u − d(1 − 2d²)]. -/
theorem faulty_energy_factorization (d u Ks qd Ewrong : ℝ) (hd : 0 < d) (hu : 0 < u) (hKs : 0 < Ks)
    (eqd : qd = 8 * d ^ 2 * (1 - 2 * d ^ 2)) (eEwrong : Ewrong = (-Ks) * qd + 8 * Ks * u * d) :
    Ewrong = 8 * Ks * d * (u - d * (1 - 2 * d ^ 2)) := by
  subst eEwrong eqd
  ring

/-- The correct energy, with interaction term U·d², is a quadratic in the double occupancy d²: it equals 16·Ks·(d²)² − 8·Ks·(1 − u)·d². -/
theorem correct_energy_quadratic_in_double_occupancy (d u Ks qd Eright : ℝ) (hd : 0 < d) (hu : 0 < u) (hKs : 0 < Ks)
    (eqd : qd = 8 * d ^ 2 * (1 - 2 * d ^ 2))
    (eEright : Eright = (-Ks) * qd + 8 * Ks * u * d ^ 2) :
    Eright = 16 * Ks * (d ^ 2) ^ 2 - 8 * Ks * (1 - u) * d ^ 2 := by
  subst eEright eqd
  ring

/-- Completing the square in the double occupancy x gives Ex = 16·Ks·(x − (1 − u)/4)² − Ks·(1 − u)². -/
theorem energy_completed_square (u x Ks Ex : ℝ) (hu : 0 < u) (hx : 0 < x) (hKs : 0 < Ks)
    (eEx : Ex = 16 * Ks * x ^ 2 - 8 * Ks * (1 - u) * x) :
    Ex = 16 * Ks * (x - (1 - u) / 4) ^ 2 - Ks * (1 - u) ^ 2 := by
  subst eEx
  ring

/-- At fixed u and Ks, the derivative of the correct energy with respect to the double occupancy x is 32·Ks·(x − (1 − u)/4). -/
theorem energy_derivative_in_double_occupancy (u x Ks : ℝ) (hu : 0 < u) (hx : 0 < x) (hKs : 0 < Ks) :
    deriv (fun x ↦ 16 * Ks * x ^ 2 - 8 * Ks * (1 - u) * x) x = 32 * Ks * (x - (1 - u) / 4) := by
  have hder : HasDerivAt (fun x ↦ 16 * Ks * x ^ 2 - 8 * Ks * (1 - u) * x) _ x :=
    (((hasDerivAt_id' _).fun_pow 2).const_mul (16 * Ks)).fun_sub ((hasDerivAt_id' _).const_mul (8 * Ks * (1 - u)))
  rw [hder.deriv]
  ring

/-- At x = (1 − u)/4, the double occupancy of the metal for u &lt; 1, the quasiparticle weight 8x(1 − 2x) equals 1 − u². -/
theorem quasiparticle_weight_at_stationary_point (u : ℝ) (hu : 0 < u) :
    8 * ((1 - u) / 4) * (1 - 2 * ((1 - u) / 4)) = 1 - u ^ 2 := by
  ring

/-- At x = (1 − u)/4, the correct energy equals −Ks + U/4 − U²/(64·Ks), where U = 8·Ks·u. -/
theorem energy_at_stationary_point (u Ks : ℝ) (hu : 0 < u) (hKs : 0 < Ks) :
    16 * Ks * ((1 - u) / 4) ^ 2 - 8 * Ks * (1 - u) * ((1 - u) / 4) = (-Ks) + 8 * Ks * u / 4 - (8 * Ks * u) ^ 2 / (64 * Ks) := by
  field_simp
  ring

/-- The derivative of −Ks·(1 − u)² with respect to u, divided by 8·Ks, equals (1 − u)/4. For u &lt; 1 this says that the derivative of the metal's energy with respect to U is its double occupancy. -/
theorem metal_energy_derivative_in_interaction_eq_double_occupancy (u Ks : ℝ) (hu : 0 < u) (hKs : 0 < Ks) :
    deriv (fun u ↦ (-Ks) * (1 - u) ^ 2) u / (8 * Ks) = (1 - u) / 4 := by
  have hder : HasDerivAt (fun u ↦ (-Ks) * (1 - u) ^ 2) _ u :=
    (((hasDerivAt_id' _).const_sub 1).fun_pow 2).const_mul (-Ks)
  rw [hder.deriv]
  field_simp
  ring

end SlaveBosonEnergyOfTheHalf
